import Mathlib

/-!
# Twin spacing in plated copper: nucleation barrier and temperature sensitivity

Copper is plated in layers of height hs, each started by a normal or twinned disc nucleus. Deposition releases free energy gs per volume; a twinned disc spends the fraction xs on its boundary. With side energy ss per area, a twinned disc of radius r costs 2πr·hs·ss − πr²·hs·gs·(1−xs).

In the second theorem, ss instead denotes the side energy times √(π·hs·Vₘ/(z·F·k_B)) (Vₘ molar volume, z ion charge number, F and k_B Faraday and Boltzmann constants). Ts is the absolute temperature, ee the overpotential, and ec the threshold overpotential, with xs = ec/ee. The normal and twinned barriers divided by k_B·Ts are bn and bt, and U = bt−bn. Nucleation events are independent and Poissonian, with equal Arrhenius prefactors; the first fixes the layer's stacking. The twin probability is then P = 1/(1+exp U), and the mean twin spacing is 1+exp U layers.
-/

open Real

namespace TwinSpacingInPlatedCopperNucleation

/-- At the critical radius r = ss/(gs·(1−xs)), the work of forming a twinned disc equals π·hs·ss²/(gs·(1−xs)). -/
theorem twinned_disc_work_at_critical_radius (hs ss gs xs : ℝ) (hhs : 0 < hs) (hss : 0 < ss) (hgs : 0 < gs) (hxs : 0 < xs)
    (hne : gs * (1 - xs) ≠ 0) :
    2 * π * (ss / (gs * (1 - xs))) * hs * ss - π * (ss / (gs * (1 - xs))) ^ 2 * hs * gs * (1 - xs) = π * hs * ss ^ 2 / (gs * (1 - xs)) := by
  field_simp
  ring

/-- With the overpotential ee and the parameters ss and ec held fixed, the temperature times the temperature derivative of the logarithm of the mean twin spacing, counted in layers, equals −(1−P)·U. -/
theorem spacing_sensitivity_to_temperature_at_fixed_overpotential (ss Ts ec ee bn bt U P : ℝ) (hss : 0 < ss) (hTs : 0 < Ts) (hec : 0 < ec) (hee : 0 < ee)
    (hne : Ts * (ee - ec) ≠ 0) (ebn : bn = ss ^ 2 / (Ts * ee))
    (ebt : bt = ss ^ 2 / (Ts * (ee - ec))) (eU : U = bt - bn) (eP : P = 1 / (1 + exp U)) :
    Ts * deriv (fun Ts ↦ log (1 + exp (ss ^ 2 / (Ts * (ee - ec)) - ss ^ 2 / (Ts * ee)))) Ts = (-(1 - P)) * U := by
  subst eP eU ebt ebn
  have hder : HasDerivAt (fun Ts ↦ log (1 + exp (ss ^ 2 / (Ts * (ee - ec)) - ss ^ 2 / (Ts * ee)))) _ Ts :=
    ((((hasDerivAt_const _ (ss ^ 2)).fun_div ((hasDerivAt_id' _).mul_const (ee - ec)) hne).fun_sub ((hasDerivAt_const _ (ss ^ 2)).fun_div ((hasDerivAt_id' _).mul_const ee) (by positivity))).exp.const_add 1).log (by positivity)
  rw [hder.deriv]
  field_simp
  ring

end TwinSpacingInPlatedCopperNucleation
